import Mathlib

/-!
# Reversible Langmuir adsorption: approach to equilibrium

Ammonia at constant pressure p adsorbs reversibly, without reacting, on equivalent sites of chlorinated titanium nitride. Each site holds at most one molecule. The coverage θ obeys dθ/dt = a(1 − θ) − bθ. Here t is time, a = kₐp is the adsorption rate per empty site, and b is the desorption rate constant. The plateau coverage is a/(a + b). The symbol th is the coverage at time t for a bare start, thg that for initial coverage q. With u = (a + b)t, th = a·t·φ(u), where φ(u) = (1 − exp(−u))/u.

In the last theorem, g is the temperature and q is instead the desorption energy divided by Boltzmann's constant. An ideal gas with constant sticking probability gives kₐ ∝ 1/√g, and activated desorption gives b ∝ exp(−q/g). The half-coverage pressure b/kₐ is thus proportional to √g·exp(−q/g).
-/

open Real

namespace ReversibleLangmuirAdsorptionApproachToEquilibrium

/-- For t > 0, the coverage thg = a/(a + b) + (q − a/(a + b))·exp(−(a + b)t) satisfies the rate equation: its time derivative is the adsorption rate a(1 − thg) minus the desorption rate b·thg. -/
theorem general_coverage_solves_rate_equation (a b t q thg : ℝ) (ha : 0 < a) (hb : 0 < b) (ht : 0 < t) (hq : 0 < q)
    (ethg : thg = a / (a + b) + (q - a / (a + b)) * exp ((-(a + b)) * t)) :
    deriv (fun t ↦ a / (a + b) + (q - a / (a + b)) * exp ((-(a + b)) * t)) t = a * (1 - thg) - b * thg := by
  subst ethg
  have hder : HasDerivAt (fun t ↦ a / (a + b) + (q - a / (a + b)) * exp ((-(a + b)) * t)) _ t :=
    (((hasDerivAt_id' _).const_mul (-(a + b))).exp.const_mul (q - a / (a + b))).const_add (a / (a + b))
  rw [hder.deriv]
  field_simp
  ring

/-- At t = 0, the general coverage curve takes the value q. -/
theorem general_coverage_starts_at_initial_value (a b q : ℝ) (ha : 0 < a) (hb : 0 < b) (hq : 0 < q) :
    a / (a + b) + (q - a / (a + b)) * exp ((-(a + b)) * 0) = q := by
  norm_num

/-- For t > 0, the coverage th = a/(a + b)·(1 − exp(−(a + b)t)) of an initially bare surface has the time derivative a(1 − th) − b·th. -/
theorem bare_start_coverage_solves_rate_equation (a b t th : ℝ) (ha : 0 < a) (hb : 0 < b) (ht : 0 < t)
    (eth : th = a / (a + b) * (1 - exp ((-(a + b)) * t))) :
    deriv (fun t ↦ a / (a + b) * (1 - exp ((-(a + b)) * t))) t = a * (1 - th) - b * th := by
  subst eth
  have hder : HasDerivAt (fun t ↦ a / (a + b) * (1 - exp ((-(a + b)) * t))) _ t :=
    (((hasDerivAt_id' _).const_mul (-(a + b))).exp.const_sub 1).const_mul (a / (a + b))
  rw [hder.deriv]
  field_simp
  ring

/-- For u > 0, the factor φ(u) = (1 − exp(−u))/u in the bare-start coverage has the derivative ((1 + u)·exp(−u) − 1)/u². -/
theorem derivative_of_coverage_factor_phi (u : ℝ) (hu : 0 < u) :
    deriv (fun u ↦ (1 - exp (-u)) / u) u = ((1 + u) * exp (-u) - 1) / u ^ 2 := by
  have hder : HasDerivAt (fun u ↦ (1 - exp (-u)) / u) _ u :=
    ((hasDerivAt_id' _).fun_neg.exp.const_sub 1).fun_div (hasDerivAt_id' _) (by positivity)
  rw [hder.deriv]
  ring

/-- At fixed b and t, the derivative of the bare-start coverage with respect to the adsorption rate a is b/(a + b)²·(1 − exp(−(a + b)t)) + a·t/(a + b)·exp(−(a + b)t). -/
theorem derivative_of_coverage_with_respect_to_adsorption_rate (a b t : ℝ) (ha : 0 < a) (hb : 0 < b) (ht : 0 < t) :
    deriv (fun a ↦ a / (a + b) * (1 - exp ((-(a + b)) * t))) a = b / (a + b) ^ 2 * (1 - exp ((-(a + b)) * t)) + a * t / (a + b) * exp ((-(a + b)) * t) := by
  have hder : HasDerivAt (fun a ↦ a / (a + b) * (1 - exp ((-(a + b)) * t))) _ a :=
    ((hasDerivAt_id' _).fun_div ((hasDerivAt_id' _).add_const b) (by positivity)).fun_mul ((((hasDerivAt_id' _).add_const b).fun_neg.mul_const t).exp.const_sub 1)
  rw [hder.deriv]
  ring

/-- The logarithm of √g·exp(−q/g), the temperature-dependent factor of the half-coverage pressure, has the derivative q/g² + 1/(2g) with respect to the temperature g. -/
theorem temperature_derivative_of_log_half_coverage_pressure (g q : ℝ) (hg : 0 < g) (hq : 0 < q) :
    deriv (fun g ↦ log (√g * exp ((-q) / g))) g = q / g ^ 2 + 1 / (2 * g) := by
  have hder : HasDerivAt (fun g ↦ log (√g * exp ((-q) / g))) _ g :=
    (((hasDerivAt_id' _).sqrt (by positivity)).fun_mul ((hasDerivAt_const _ (-q)).fun_div (hasDerivAt_id' _) (by positivity)).exp).log (by positivity)
  rw [hder.deriv]
  field_simp
  rw [Real.sq_sqrt (by positivity)]
  ring

end ReversibleLangmuirAdsorptionApproachToEquilibrium
